import Mathlib

/-!
# Read disturb of a subthreshold SRAM cell: sensitivities and node currents

A six-transistor SRAM cell is read with wordline and bitlines at the supply V_DD. Its n-channel transistors (bodies grounded) carry the subthreshold current I₀·exp(V_G/(ns·vts))·(exp(−V_S/vts) − exp(−V_D/vts)), with gate, source and drain voltages V_G, V_S, V_D, thermal voltage vts and common slope factor ns. The pull-ups do likewise, with voltages measured downward from V_DD.

rs and ps are the driver's and the pull-up's I₀ divided by the access transistor's. In units of vts, us is the supply, x the low node's voltage, and y the high node's sag below V_DD. Further, es = exp(−us), ets = exp(−us/ns), z = exp(y), Ps = ps·exp(−x/ns) and Qs = rs·ets·exp(x/ns). Currents are in units of the access transistor's I₀·exp(us/ns). The read-disturb voltage is the low node's steady voltage, neglecting its pull-up and the sag.
-/

open Real

namespace ReadDisturbOfASubthresholdSram

/-- The read-disturb voltage in units of the thermal voltage, ln((1 + rs)/(rs + exp(−us))), has the derivative exp(−us)/(rs + exp(−us)) with respect to the scaled supply us at fixed rs. -/
theorem read_disturb_deriv_supply (us rs : ℝ) (hus : 0 < us) (hrs : 0 < rs) :
    deriv (fun us ↦ log ((1 + rs) / (rs + exp (-us)))) us = exp (-us) / (rs + exp (-us)) := by
  have hder : HasDerivAt (fun us ↦ log ((1 + rs) / (rs + exp (-us)))) _ us :=
    ((hasDerivAt_const _ (1 + rs)).fun_div ((hasDerivAt_id' _).fun_neg.exp.const_add rs) (by positivity)).log (by positivity)
  rw [hder.deriv]
  field_simp
  ring

/-- The large-supply form of the read-disturb voltage, vts·ln(1 + 1/rs), has the derivative −vts/(rs·(1 + rs)) with respect to the driver-to-access prefactor ratio rs. -/
theorem large_supply_read_disturb_deriv_prefactor_ratio (rs vts : ℝ) (hrs : 0 < rs) (hvts : 0 < vts) :
    deriv (fun rs ↦ vts * log (1 + 1 / rs)) rs = (-vts) / (rs * (1 + rs)) := by
  have hder : HasDerivAt (fun rs ↦ vts * log (1 + 1 / rs)) _ rs :=
    ((((hasDerivAt_const _ 1).fun_div (hasDerivAt_id' _) (by positivity)).const_add 1).log (by positivity)).const_mul vts
  rw [hder.deriv]
  field_simp
  ring

/-- The net current out of the high node (driver minus pull-up minus access), multiplied by z, equals the negative of the quadratic es·(1 + Qs)·z² + (Ps − Qs − es)·z − Ps. -/
theorem high_node_current_mul_exp_sag_eq_quadratic (z es Ps Qs : ℝ) (hz : 0 < z) (hes : 0 < es) (hPs : 0 < Ps) (hQs : 0 < Qs) :
    z * (Qs * (1 - es * z) - Ps * (1 - 1 / z) - es * (z - 1)) = -(es * (1 + Qs) * z ^ 2 + (Ps - Qs - es) * z - Ps) := by
  field_simp
  ring

/-- The derivative of the net current into the low node (access plus pull-up minus driver) with respect to the high node's sag y equals the sum of the low node's pull-up and driver currents, divided by the slope factor ns. -/
theorem low_node_current_deriv_high_node_sag (x y rs ns es ps ets : ℝ) (hx : 0 < x) (hy : 0 < y) (hrs : 0 < rs) (hns : 0 < ns)
    (hes : 0 < es) (hps : 0 < ps) (hets : 0 < ets) :
    deriv (fun y ↦ exp (-x) - es + ps * ets * exp (y / ns) * (1 - es * exp x) - rs * exp ((-y) / ns) * (1 - exp (-x))) y = (ps * ets * exp (y / ns) * (1 - es * exp x) + rs * exp ((-y) / ns) * (1 - exp (-x))) / ns := by
  have hder : HasDerivAt (fun y ↦ exp (-x) - es + ps * ets * exp (y / ns) * (1 - es * exp x) - rs * exp ((-y) / ns) * (1 - exp (-x))) _ y :=
    (((((hasDerivAt_id' _).div_const ns).exp.const_mul (ps * ets)).mul_const (1 - es * exp x)).const_add (exp (-x) - es)).fun_sub ((((hasDerivAt_id' _).fun_neg.div_const ns).exp.const_mul rs).mul_const (1 - exp (-x)))
  rw [hder.deriv]
  ring

/-- The derivative of the net current out of the high node (driver minus pull-up minus access) with respect to the low node's voltage x equals the sum of the high node's driver and pull-up currents, divided by the slope factor ns. -/
theorem high_node_current_deriv_low_node_voltage (x y rs ns es ps ets : ℝ) (hx : 0 < x) (hy : 0 < y) (hrs : 0 < rs) (hns : 0 < ns)
    (hes : 0 < es) (hps : 0 < ps) (hets : 0 < ets) :
    deriv (fun x ↦ rs * ets * exp (x / ns) * (1 - es * exp y) - ps * exp ((-x) / ns) * (1 - exp (-y)) - es * (exp y - 1)) x = (rs * ets * exp (x / ns) * (1 - es * exp y) + ps * exp ((-x) / ns) * (1 - exp (-y))) / ns := by
  have hder : HasDerivAt (fun x ↦ rs * ets * exp (x / ns) * (1 - es * exp y) - ps * exp ((-x) / ns) * (1 - exp (-y)) - es * (exp y - 1)) _ x :=
    (((((hasDerivAt_id' _).div_const ns).exp.const_mul (rs * ets)).mul_const (1 - es * exp y)).fun_sub ((((hasDerivAt_id' _).fun_neg.div_const ns).exp.const_mul ps).mul_const (1 - exp (-y)))).sub_const (es * (exp y - 1))
  rw [hder.deriv]
  ring

end ReadDisturbOfASubthresholdSram
